import Mathlib

/-!
# Entropy curvature of a fluid cell and the van der Waals fluid near its critical point

A fluid cell with fixed particle number exchanges energy and volume with a reservoir at temperature Tq and pressure pq. At equilibrium the cell has volume Vq, isochoric heat capacity Cq, isothermal compressibility kq, gq=(∂p/∂T)_V and ellq=Tq·gq−pq=(∂U/∂V)_T. Its temperature and volume deviate by dT and dV; x scales these deviations. XU and XV are the linearised thermodynamic forces 1/T−1/Tq and p/T−pq/Tq. To second order, the total entropy change is (ΔU·XU+dV·XV)/2, with energy deviation ΔU=Cq·dT+ellq·dV.

The van der Waals model has pressure pv=Ts/(v−bs)−al/v² and energy per particle cs·Ts−al/v. Here Ts is Boltzmann's constant k times the temperature, v the volume per particle, bs the excluded volume, al the attraction constant, cs the isochoric heat capacity per particle divided by k, and ellv=Ts·∂pv/∂Ts−pv. The critical point lies at v=3·bs and kT_c=8·al/(27·bs), and t=(T−T_c)/T_c.
-/

open Real

namespace EntropyCurvatureOfAFluidCell

/-- When the temperature changes by dT and the pressure by gq·dT − dV/(Vq·kq), the first-order change of p/T is XV = ellq·dT/Tq² − dV/(Tq·Vq·kq). -/
theorem linearised_force_conjugate_to_volume (Tq Vq kq gq pq dT dV ellq XV : ℝ) (hTq : 0 < Tq) (hVq : 0 < Vq) (hkq : 0 < kq)
    (hgq : 0 < gq) (hpq : 0 < pq) (hne : Tq + 0 * dT ≠ 0) (eellq : ellq = Tq * gq - pq)
    (eXV : XV = ellq * dT / Tq ^ 2 - dV / (Tq * Vq * kq)) :
    deriv (fun x ↦ (pq + x * (gq * dT - dV / (Vq * kq))) / (Tq + x * dT)) 0 = XV := by
  subst eXV eellq
  have hder : HasDerivAt (fun x ↦ (pq + x * (gq * dT - dV / (Vq * kq))) / (Tq + x * dT)) _ 0 :=
    (((hasDerivAt_id' _).mul_const (gq * dT - dV / (Vq * kq))).const_add pq).fun_div (((hasDerivAt_id' _).mul_const dT).const_add Tq) (by positivity)
  rw [hder.deriv]
  grind

/-- With the linearised forces, the entropy change (ΔU·XU + dV·XV)/2 equals −Cq·dT²/(2·Tq²) − dV²/(2·Tq·Vq·kq), with no term in dT·dV. -/
theorem second_order_entropy_change_has_no_cross_term (Tq Cq Vq kq gq pq dT dV XU ellq XV : ℝ) (hTq : 0 < Tq) (hCq : 0 < Cq) (hVq : 0 < Vq)
    (hkq : 0 < kq) (hgq : 0 < gq) (hpq : 0 < pq) (eXU : XU = (-dT) / Tq ^ 2)
    (eellq : ellq = Tq * gq - pq) (eXV : XV = ellq * dT / Tq ^ 2 - dV / (Tq * Vq * kq)) :
    ((Cq * dT + ellq * dV) * XU + dV * XV) / 2 = (-Cq) * dT ^ 2 / (2 * Tq ^ 2) - dV ^ 2 / (2 * Tq * Vq * kq) := by
  subst eXV eellq eXU
  ring

/-- For the van der Waals fluid, the derivative of the energy per particle with respect to v at fixed temperature equals T·(∂p/∂T)_v − p. -/
theorem van_der_waals_energy_volume_derivative (v bs al Ts cs pv ellv : ℝ) (hv : 0 < v) (hbs : 0 < bs) (hal : 0 < al) (hTs : 0 < Ts)
    (hcs : 0 < cs) (hne : v - bs ≠ 0) (epv : pv = Ts / (v - bs) - al / v ^ 2)
    (eellv : ellv = Ts * deriv (fun Ts ↦ Ts / (v - bs) - al / v ^ 2) Ts - pv) :
    deriv (fun v ↦ cs * Ts - al / v) v = ellv := by
  subst eellv epv
  have hder1 : HasDerivAt (fun v ↦ cs * Ts - al / v) _ v :=
    ((hasDerivAt_const _ al).fun_div (hasDerivAt_id' _) (by positivity)).const_sub (cs * Ts)
  have hder2 : HasDerivAt (fun Ts ↦ Ts / (v - bs) - al / v ^ 2) _ Ts :=
    ((hasDerivAt_id' _).div_const (v - bs)).sub_const (al / v ^ 2)
  rw [hder1.deriv, hder2.deriv]
  ring

/-- On the van der Waals isotherm kT = 8·al/(27·bs), the derivative of the pressure with respect to v vanishes at v = 3·bs. -/
theorem van_der_waals_critical_isotherm_has_zero_slope_at_critical_volume (bs al : ℝ) (hbs : 0 < bs) (hal : 0 < al) (hne : 3 * bs - bs ≠ 0) :
    1 + deriv (fun v ↦ 8 * al / (27 * bs) / (v - bs) - al / v ^ 2) (3 * bs) = 1 := by
  have hder : HasDerivAt (fun v ↦ 8 * al / (27 * bs) / (v - bs) - al / v ^ 2) _ (3 * bs) :=
    ((hasDerivAt_const _ (8 * al / (27 * bs))).fun_div ((hasDerivAt_id' _).sub_const bs) (by positivity)).fun_sub ((hasDerivAt_const _ al).fun_div ((hasDerivAt_id' _).fun_pow 2) (by positivity))
  rw [hder.deriv]
  field_simp
  ring

/-- At kT = 8·al/(27·bs) and v = 3·bs, the van der Waals pressure is p_c = al/(27·bs²). -/
theorem van_der_waals_critical_pressure (bs al : ℝ) (hbs : 0 < bs) (hal : 0 < al) (hne : 3 * bs - bs ≠ 0) :
    8 * al / (27 * bs) / (3 * bs - bs) - al / (3 * bs) ^ 2 = al / (27 * bs ^ 2) := by
  ring

/-- At the critical volume v = 3·bs and the temperature (1 + t)·T_c with t > 0, the van der Waals pressure is (1 + 4t)·p_c, where p_c = al/(27·bs²). -/
theorem van_der_waals_pressure_on_critical_isochore (bs al t : ℝ) (hbs : 0 < bs) (hal : 0 < al) (ht : 0 < t) (hne : 3 * bs - bs ≠ 0) :
    (1 + t) * 8 * al / (27 * bs) / (3 * bs - bs) - al / (3 * bs) ^ 2 = (1 + 4 * t) * al / (27 * bs ^ 2) := by
  ring

/-- At the critical volume v = 3·bs and the temperature (1 + t)·T_c with t > 0, the inverse isothermal compressibility −v·(∂p/∂v)_T of the van der Waals fluid is 6t·p_c, where p_c = al/(27·bs²). -/
theorem van_der_waals_inverse_compressibility_on_critical_isochore (bs al t : ℝ) (hbs : 0 < bs) (hal : 0 < al) (ht : 0 < t) (hne : 3 * bs - bs ≠ 0) :
    (-(3 * bs)) * deriv (fun v ↦ (1 + t) * 8 * al / (27 * bs) / (v - bs) - al / v ^ 2) (3 * bs) = 6 * t * al / (27 * bs ^ 2) := by
  have hder : HasDerivAt (fun v ↦ (1 + t) * 8 * al / (27 * bs) / (v - bs) - al / v ^ 2) _ (3 * bs) :=
    ((hasDerivAt_const _ ((1 + t) * 8 * al / (27 * bs))).fun_div ((hasDerivAt_id' _).sub_const bs) (by positivity)).fun_sub ((hasDerivAt_const _ al).fun_div ((hasDerivAt_id' _).fun_pow 2) (by positivity))
  rw [hder.deriv]
  field_simp
  ring

end EntropyCurvatureOfAFluidCell
